import Mathlib

/-!
# Edge delamination of a stressed film: strains, energies and steady-state driving force

An isotropic, linear elastic film (thickness hf, Young's modulus Ey, Poisson's ratio nu) delaminates from its edges; x runs across the straight crack front, y along it. Vertical and shear stresses are taken as zero. Ms and Eb are the biaxial and plane-strain moduli. Bonded film carries equi-biaxial stress sg, mismatch strain es and energy density wb. The elastic y-strain stays es; sx, sy are the stresses along x, y, ex the elastic x-strain, wx the energy density. Far behind the front, sx vanishes and the energy density is wd. Gs is the steady-state energy release rate.

In a membrane model, shear springs of stiffness ks per unit area hold the film to a rigid substrate over |x| < b. There us is the x-displacement from the uniformly stressed state, sxs the x-stress, and ell = √(Eb·hf/ks) the load-transfer length.
-/

open Real

namespace EdgeDelaminationOfAStressedFilm

/-- The energy per unit area of the bonded film, hf·wb, equals Ms·es²·hf. -/
theorem stored_energy_from_mismatch_strain (Ey sg hf nu Ms es wb : ℝ) (hEy : 0 < Ey) (hsg : 0 < sg) (hhf : 0 < hf) (hnu : 0 < nu)
    (hne : 1 - nu ≠ 0) (hne1 : Ms ≠ 0) (eMs : Ms = Ey / (1 - nu)) (ees : es = sg / Ms)
    (ewb : wb = (1 - nu) * sg ^ 2 / Ey) :
    hf * wb = Ms * es ^ 2 * hf := by
  subst ewb ees eMs
  field_simp

/-- With the stress sy = (1 − nu)·sg + nu·sx along the front, Hooke's law gives the mismatch strain es in that direction. -/
theorem strain_along_front_eq_mismatch_strain (Ey sg sx nu Ms es sy : ℝ) (hEy : 0 < Ey) (hsg : 0 < sg) (hsx : 0 < sx) (hnu : 0 < nu)
    (hne : 1 - nu ≠ 0) (hne1 : Ms ≠ 0) (eMs : Ms = Ey / (1 - nu)) (ees : es = sg / Ms)
    (esy : sy = (1 - nu) * sg + nu * sx) :
    (sy - nu * sx) / Ey = es := by
  subst esy ees eMs
  field_simp
  ring

/-- With sy = (1 − nu)·sg + nu·sx, Hooke's law gives the strain normal to the front as ex = sx/Eb − nu·es. -/
theorem strain_normal_to_front (Ey sg sx nu Eb Ms es sy ex : ℝ) (hEy : 0 < Ey) (hsg : 0 < sg) (hsx : 0 < sx)
    (hnu : 0 < nu) (hne : 1 - nu ^ 2 ≠ 0) (hne1 : 1 - nu ≠ 0) (hne2 : Ms ≠ 0) (hne3 : Eb ≠ 0)
    (eEb : Eb = Ey / (1 - nu ^ 2)) (eMs : Ms = Ey / (1 - nu)) (ees : es = sg / Ms)
    (esy : sy = (1 - nu) * sg + nu * sx) (eex : ex = (sx - nu * sy) / Ey) :
    ex = sx / Eb - nu * es := by
  subst eex esy ees eMs eEb
  field_simp
  ring

/-- With sy = (1 − nu)·sg + nu·sx, the elastic energy density is the sum of wd = (1 − nu)²·sg²/(2·Ey), which does not depend on sx, and sx²/(2·Eb). -/
theorem energy_density_at_fixed_strain_along_front (Ey sg sx nu Eb wd sy wx : ℝ) (hEy : 0 < Ey) (hsg : 0 < sg) (hsx : 0 < sx) (hnu : 0 < nu)
    (hne : 1 - nu ^ 2 ≠ 0) (hne1 : 2 * Eb ≠ 0) (eEb : Eb = Ey / (1 - nu ^ 2))
    (ewd : wd = (1 - nu) ^ 2 * sg ^ 2 / (2 * Ey)) (esy : sy = (1 - nu) * sg + nu * sx)
    (ewx : wx = (sx ^ 2 + sy ^ 2 - 2 * nu * sx * sy) / (2 * Ey)) :
    wx = wd + sx ^ 2 / (2 * Eb) := by
  subst ewx esy ewd eEb
  field_simp
  ring

/-- At fixed strain along the front, the x-strain of the detached state (sx = 0) minus that of the bonded state (sx = sg) is −sg/Eb. -/
theorem strain_change_on_detaching (Ey sg nu Eb : ℝ) (hEy : 0 < Ey) (hsg : 0 < sg) (hnu : 0 < nu) (hne : 1 - nu ^ 2 ≠ 0)
    (hne1 : Eb ≠ 0) (eEb : Eb = Ey / (1 - nu ^ 2)) :
    (0 - nu * ((1 - nu) * sg + nu * 0)) / Ey - (sg - nu * ((1 - nu) * sg + nu * sg)) / Ey = (-sg) / Eb := by
  subst eEb
  field_simp
  ring

/-- The thickness times the difference in energy density between the bonded state (sx = sg) and the detached state (sx = 0) equals Gs = (1 − nu²)·sg²·hf/(2·Ey). -/
theorem bonded_minus_detached_energy_eq_driving_force (Ey sg hf nu Gs : ℝ) (hEy : 0 < Ey) (hsg : 0 < sg) (hhf : 0 < hf) (hnu : 0 < nu)
    (eGs : Gs = (1 - nu ^ 2) * sg ^ 2 * hf / (2 * Ey)) :
    hf * ((sg ^ 2 + ((1 - nu) * sg + nu * sg) ^ 2 - 2 * nu * sg * ((1 - nu) * sg + nu * sg)) / (2 * Ey) - (0 ^ 2 + ((1 - nu) * sg + nu * 0) ^ 2 - 2 * nu * 0 * ((1 - nu) * sg + nu * 0)) / (2 * Ey)) = Gs := by
  subst eGs
  ring

/-- The steady-state energy release rate is the fraction (1 + nu)/2 of the energy per unit area hf·wb stored in the bonded film. -/
theorem released_fraction_of_stored_energy (Ey sg hf nu Gs wb : ℝ) (hEy : 0 < Ey) (hsg : 0 < sg) (hhf : 0 < hf) (hnu : 0 < nu)
    (hne : hf * wb ≠ 0) (eGs : Gs = (1 - nu ^ 2) * sg ^ 2 * hf / (2 * Ey))
    (ewb : wb = (1 - nu) * sg ^ 2 / Ey) :
    Gs / (hf * wb) = (1 + nu) / 2 := by
  subst ewb eGs
  grind

/-- The energy per unit area of the detached strip, hf·wd, is the fraction (1 − nu)/2 of that of the bonded film. -/
theorem energy_remaining_in_detached_strip (Ey sg hf nu wb wd : ℝ) (hEy : 0 < Ey) (hsg : 0 < sg) (hhf : 0 < hf) (hnu : 0 < nu)
    (ewb : wb = (1 - nu) * sg ^ 2 / Ey) (ewd : wd = (1 - nu) ^ 2 * sg ^ 2 / (2 * Ey)) :
    hf * wd = (1 - nu) * hf * wb / 2 := by
  subst ewd ewb
  ring

/-- The equi-biaxial stress of the bonded film equals Eb·(1 + nu)·es. -/
theorem biaxial_stress_from_plane_strain_modulus (Ey sg nu Eb Ms es : ℝ) (hEy : 0 < Ey) (hsg : 0 < sg) (hnu : 0 < nu)
    (hne : 1 - nu ^ 2 ≠ 0) (hne1 : 1 - nu ≠ 0) (hne2 : Ms ≠ 0) (eEb : Eb = Ey / (1 - nu ^ 2))
    (eMs : Ms = Ey / (1 - nu)) (ees : es = sg / Ms) :
    Eb * (1 + nu) * es = sg := by
  subst ees eMs eEb
  field_simp
  ring

/-- For the displacement u(x) = −(sg·ell/Eb)·sinh(x/ell)/cosh(b/ell), the membrane stress sg + Eb·du/dx equals sg·(1 − cosh(x/ell)/cosh(b/ell)). -/
theorem membrane_stress_from_displacement (Ey sg ell b x nu Eb sxs : ℝ) (hEy : 0 < Ey) (hsg : 0 < sg) (hell : 0 < ell) (hb : 0 < b)
    (hx : 0 < x) (hnu : 0 < nu) (hne : 1 - nu ^ 2 ≠ 0) (hne1 : Ey / (1 - nu ^ 2) ≠ 0)
    (eEb : Eb = Ey / (1 - nu ^ 2)) (esxs : sxs = sg * (1 - cosh (x / ell) / cosh (b / ell))) :
    sg + Eb * deriv (fun x ↦ (-(sg * ell / (Ey / (1 - nu ^ 2)))) * sinh (x / ell) / cosh (b / ell)) x = sxs := by
  subst esxs eEb
  have hder : HasDerivAt (fun x ↦ (-(sg * ell / (Ey / (1 - nu ^ 2)))) * sinh (x / ell) / cosh (b / ell)) _ x :=
    (((hasDerivAt_id' _).div_const ell).sinh.const_mul (-(sg * ell / (Ey / (1 - nu ^ 2))))).div_const (cosh (b / ell))
  rw [hder.deriv]
  field_simp
  ring

/-- The stress sg·(1 − cosh(x/ell)/cosh(b/ell)) and the displacement us = −(sg·ell/Eb)·sinh(x/ell)/cosh(b/ell) satisfy the force balance of the membrane: hf times the x-derivative of the stress equals ks·us, with ks = Eb·hf/ell². -/
theorem membrane_profiles_satisfy_force_balance (Ey sg hf ell b x nu Eb ks us : ℝ) (hEy : 0 < Ey) (hsg : 0 < sg) (hhf : 0 < hf)
    (hell : 0 < ell) (hb : 0 < b) (hx : 0 < x) (hnu : 0 < nu) (hne : 1 - nu ^ 2 ≠ 0)
    (hne1 : Eb ≠ 0) (eEb : Eb = Ey / (1 - nu ^ 2)) (eks : ks = Eb * hf / ell ^ 2)
    (eus : us = (-(sg * ell / Eb)) * sinh (x / ell) / cosh (b / ell)) :
    hf * deriv (fun x ↦ sg * (1 - cosh (x / ell) / cosh (b / ell))) x = ks * us := by
  subst eus eks eEb
  have hder : HasDerivAt (fun x ↦ sg * (1 - cosh (x / ell) / cosh (b / ell))) _ x :=
    ((((hasDerivAt_id' _).div_const ell).cosh.div_const (cosh (b / ell))).const_sub 1).const_mul sg
  rw [hder.deriv]
  field_simp

/-- In terms of the mismatch strain, the steady-state energy release rate is Gs = (1 + nu)·Ms·es²·hf/2. -/
theorem driving_force_from_mismatch_strain (Ey sg hf nu Gs Ms es : ℝ) (hEy : 0 < Ey) (hsg : 0 < sg) (hhf : 0 < hf) (hnu : 0 < nu)
    (hne : 1 - nu ≠ 0) (hne1 : Ms ≠ 0) (eGs : Gs = (1 - nu ^ 2) * sg ^ 2 * hf / (2 * Ey))
    (eMs : Ms = Ey / (1 - nu)) (ees : es = sg / Ms) :
    Gs = (1 + nu) * Ms * es ^ 2 * hf / 2 := by
  subst ees eMs eGs
  field_simp
  ring

end EdgeDelaminationOfAStressedFilm
